import Mathlib

/-!
# Level set functions for a moving front and a film growing in a via

A level set function φ is zero on a moving surface, negative in the solid and positive in the gas. With speed F along the normal towards the gas, it obeys ∂φ/∂t + F|∇φ| = 0.

In one dimension, x is the position, t the time and φ = x − t + (x − t)³, with the surface at x = t and F = 1.

The other case is a film on the sidewall of a cylindrical via. Here y is the distance inward from the original sidewall, z the height above the via floor and t the deposition time. The growth rate normal to the film surface is assumed to be w·z at height z on the surface, with w constant. Off the surface, the speed is extended as F = w(z + y sinh(wt))/cosh²(wt), and the level set function is φ = (y − z sinh(wt))/cosh(wt).
-/

open Real

namespace LevelSetFunctionsForAMoving

/-- The time derivative of φ = x − t + (x − t)³ is the negative of its slope in x. This is the level set equation for speed 1 and a positive slope. -/
theorem cubic_level_set_time_deriv_eq_neg_slope (x t : ℝ) (hx : 0 < x) (ht : 0 < t) :
    deriv (fun t ↦ x - t + (x - t) ^ 3) t = -deriv (fun x ↦ x - t + (x - t) ^ 3) x := by
  have hder1 : HasDerivAt (fun t ↦ x - t + (x - t) ^ 3) _ t :=
    ((hasDerivAt_id' _).const_sub x).fun_add (((hasDerivAt_id' _).const_sub x).fun_pow 3)
  have hder2 : HasDerivAt (fun x ↦ x - t + (x - t) ^ 3) _ x :=
    ((hasDerivAt_id' _).sub_const t).fun_add (((hasDerivAt_id' _).sub_const t).fun_pow 3)
  rw [hder1.deriv, hder2.deriv]
  ring

/-- The slope of φ = x − t + (x − t)³ in x is 1 + 3(x − t)². -/
theorem cubic_level_set_slope (x t : ℝ) (hx : 0 < x) (ht : 0 < t) :
    deriv (fun x ↦ x - t + (x - t) ^ 3) x = 1 + 3 * (x - t) ^ 2 := by
  have hder : HasDerivAt (fun x ↦ x - t + (x - t) ^ 3) _ x :=
    ((hasDerivAt_id' _).sub_const t).fun_add (((hasDerivAt_id' _).sub_const t).fun_pow 3)
  rw [hder.deriv]
  ring

/-- For the film in the via, the product of the y-derivatives of F and φ is the negative of the product of their z-derivatives. The gradients of the extended speed and the level set function are thus perpendicular, ∇F·∇φ = 0. -/
theorem extended_speed_gradient_orthogonal_to_level_set_gradient (y z t w : ℝ) (hy : 0 < y) (hz : 0 < z) (ht : 0 < t) (hw : 0 < w) :
    deriv (fun y ↦ w * (z + y * sinh (w * t)) / (cosh (w * t)) ^ 2) y * deriv (fun y ↦ (y - z * sinh (w * t)) / cosh (w * t)) y = (-deriv (fun z ↦ w * (z + y * sinh (w * t)) / (cosh (w * t)) ^ 2) z) * deriv (fun z ↦ (y - z * sinh (w * t)) / cosh (w * t)) z := by
  have hder1 : HasDerivAt (fun y ↦ w * (z + y * sinh (w * t)) / (cosh (w * t)) ^ 2) _ y :=
    ((((hasDerivAt_id' _).mul_const (sinh (w * t))).const_add z).const_mul w).div_const ((cosh (w * t)) ^ 2)
  have hder2 : HasDerivAt (fun y ↦ (y - z * sinh (w * t)) / cosh (w * t)) _ y :=
    ((hasDerivAt_id' _).sub_const (z * sinh (w * t))).div_const (cosh (w * t))
  have hder3 : HasDerivAt (fun z ↦ w * (z + y * sinh (w * t)) / (cosh (w * t)) ^ 2) _ z :=
    (((hasDerivAt_id' _).add_const (y * sinh (w * t))).const_mul w).div_const ((cosh (w * t)) ^ 2)
  have hder4 : HasDerivAt (fun z ↦ (y - z * sinh (w * t)) / cosh (w * t)) _ z :=
    (((hasDerivAt_id' _).mul_const (sinh (w * t))).const_sub y).div_const (cosh (w * t))
  rw [hder1.deriv, hder2.deriv, hder3.deriv, hder4.deriv]
  ring

end LevelSetFunctionsForAMoving
